import Mathlib

/-!
# Electron bouncing on an oscillating sheath edge near the bounce-cyclotron resonance

An electron gyrates, without collisions or electric field, in a uniform magnetic field B parallel to a sheath edge, a reflecting wall oscillating with angular frequency ω.

For one flight, t is the time since the last reflection, k = eB/m the cyclotron frequency, x0 the initial displacement from the guiding centre along the wall normal, and V the normal velocity just after that reflection.

Near the resonance k = ω/2, pinning the edge's position gives a phase slip (n−1)Δ at hit n, where Δ = πω/k − 2π. For a moving edge and a first arrival along the normal, the first-order phase error, taken as given, is (n−1)Δ(V+nU)/(V+(2n−1)U). Here V is instead the first arrival speed, and U is the advancing edge's velocity at the first hit.
-/

open Real

namespace ElectronBouncingOnAnOscillatingSheath

/-- If the electron's normal displacement from its guiding centre is x0·cos(kt) + (V/k)·sin(kt), its velocity towards the wall, which is minus the time derivative of this displacement, is k·x0·sin(kt) − V·cos(kt). -/
theorem normal_velocity_toward_wall_during_gyration (t V k x0 : ℝ) (ht : 0 < t) (hV : 0 < V) (hk : 0 < k) (hx0 : 0 < x0) :
    -deriv (fun t ↦ x0 * cos (k * t) + V / k * sin (k * t)) t = k * x0 * sin (k * t) - V * cos (k * t) := by
  have hder : HasDerivAt (fun t ↦ x0 * cos (k * t) + V / k * sin (k * t)) _ t :=
    (((hasDerivAt_id' _).const_mul k).cos.const_mul x0).fun_add (((hasDerivAt_id' _).const_mul k).sin.const_mul (V / k))
  rw [hder.deriv]
  field_simp
  ring

/-- The ratio (V + nU)/(V + (2n − 1)U) of the first-order moving-edge phase error to the pinned-edge slip at hit n equals 1 minus the correction (n − 1)U/(V + (2n − 1)U). -/
theorem phase_slip_ratio_eq_one_sub_displacement_correction (V U n : ℝ) (hV : 0 < V) (hU : 0 < U) (hn : 0 < n) (hne : V + (2 * n - 1) * U ≠ 0) :
    (V + n * U) / (V + (2 * n - 1) * U) = 1 - (n - 1) * U / (V + (2 * n - 1) * U) := by
  grind

end ElectronBouncingOnAnOscillatingSheath
